import Mathlib

/-!
# Laser post-ionisation of sputtered atoms: survival probability and ionised disc area

A laser pulse ionises atoms at rest with one-photon cross-section σ. In a photon flux φ(t), an atom's survival probability p obeys dp/dt = −σφp.

In the first theorem, t is time and tau is the decay time of an example pulse, φ = (Φ/tau)·exp(−t/tau), starting at t = 0. Here q = σΦ, where Φ is the local photon fluence of the whole pulse.

In the second theorem, an unattenuated Gaussian beam with N photons per pulse has 1/e² intensity radius w. Here q = 2σN/π, which is constant at fixed pulse energy, and s = q/w² is σΦ on the axis. The disc approximation counts atoms as ionised where σΦ > 1 and as neutral elsewhere. For s > 1 the disc has area a·ln s, with a = πw²/2. In the theorems, log is the natural logarithm.
-/

open Real

namespace LaserPostIonisationOfSputteredAtoms

/-- For positive q, t and tau, the survival probability p(t) = exp(−q(1 − exp(−t/tau))) satisfies dp/dt = −(q/tau)·exp(−t/tau)·p, the rate equation for an exponentially decaying photon flux. -/
theorem survival_probability_obeys_rate_equation_for_exponential_pulse (q t tau : ℝ) (hq : 0 < q) (ht : 0 < t) (htau : 0 < tau) :
    deriv (fun t ↦ exp ((-q) * (1 - exp ((-t) / tau)))) t = (-(q / tau)) * exp ((-t) / tau) * exp ((-q) * (1 - exp ((-t) / tau))) := by
  have hder : HasDerivAt (fun t ↦ exp ((-q) * (1 - exp ((-t) / tau)))) _ t :=
    ((((hasDerivAt_id' _).fun_neg.div_const tau).exp.const_sub 1).const_mul (-q)).exp
  rw [hder.deriv]
  ring

/-- For positive w and fixed positive q, w times the derivative of the disc-area expression a·ln s with respect to w equals 2a(ln s − 1), where a = πw²/2 and s = q/w². -/
theorem disc_area_derivative_with_respect_to_log_beam_radius (w q : ℝ) (hw : 0 < w) (hq : 0 < q) :
    w * deriv (fun w ↦ π * w ^ 2 / 2 * log (q / w ^ 2)) w = 2 * (π * w ^ 2 / 2) * (log (q / w ^ 2) - 1) := by
  have hder : HasDerivAt (fun w ↦ π * w ^ 2 / 2 * log (q / w ^ 2)) _ w :=
    ((((hasDerivAt_id' _).fun_pow 2).const_mul π).div_const 2).fun_mul (((hasDerivAt_const _ q).fun_div ((hasDerivAt_id' _).fun_pow 2) (by positivity)).log (by positivity))
  rw [hder.deriv]
  field_simp
  ring

end LaserPostIonisationOfSputteredAtoms
